import Mathlib

/-!
# Photon-noise-limited NETD beyond the Wien approximation

A detector pixel views a blackbody at temperature T in a narrow band at wavelength λ. It collects a fixed number of independent radiation modes per frame, and photon statistics are the only noise source. Each photon yields one electron with probability g, independently of the others. The noise-equivalent temperature difference (NETD) is the scene temperature change whose signal equals the rms noise.

The symbol th stands for hc/(λk_B), which is a temperature, and m is the mean photon number per mode, equal to 1/(exp(th/T) − 1). At equal mean electron count, the ratio of the NETD to its Wien-approximation value is √(1 + g·m)/(1 + m).
-/

open Real

namespace PhotonNoiseLimitedNetdBeyondThe

/-- The derivative of the logarithm of the mean photon number per mode with respect to temperature T is th/T² times one plus the mean photon number. -/
theorem thermal_contrast_of_mean_photon_number (T th : ℝ) (hT : 0 < T) (hth : 0 < th) (hne : exp (th / T) - 1 ≠ 0) :
    deriv (fun T ↦ log (1 / (exp (th / T) - 1))) T = th / T ^ 2 * (1 + 1 / (exp (th / T) - 1)) := by
  have hder : HasDerivAt (fun T ↦ log (1 / (exp (th / T) - 1))) _ T :=
    ((hasDerivAt_const _ 1).fun_div (((hasDerivAt_const _ th).fun_div (hasDerivAt_id' _) (by positivity)).exp.sub_const 1) hne).log (by positivity)
  rw [hder.deriv]
  field_simp
  ring

/-- The thermal photon variance m + m² scaled by g², plus the random-conversion variance g(1 − g)m, equals the shot-noise term g·m plus the bunching term g²m². -/
theorem electron_variance_eq_shot_add_bunching (m g : ℝ) (hm : 0 < m) (hg : 0 < g) :
    g ^ 2 * (m + m ^ 2) + g * (1 - g) * m = g * m + g ^ 2 * m ^ 2 := by
  ring

/-- The derivative of the ratio of the NETD to its Wien value with respect to the mean photon number m, taken at m = 0, is −(1 − g/2). -/
theorem deriv_netd_ratio_at_zero_photon_number (g : ℝ) (hg : 0 < g) :
    deriv (fun m ↦ √(1 + g * m) / (1 + m)) 0 = -(1 - g / 2) := by
  have hder : HasDerivAt (fun m ↦ √(1 + g * m) / (1 + m)) _ 0 :=
    ((((hasDerivAt_id' _).const_mul g).const_add 1).sqrt (by positivity)).fun_div ((hasDerivAt_id' _).const_add 1) (by positivity)
  rw [hder.deriv]
  norm_num

end PhotonNoiseLimitedNetdBeyondThe
